import Mathlib

/-!
# Balanced margins in the self-referenced read of a magnetic memory cell

A magnetic tunnel junction cell with a series transistor is read at two currents without changing its state. The first voltage is compared with a scaled copy of the second; r is the scaling factor times the second current divided by the first current J1. The margin is the first voltage minus the scaled one in the high state, and the reverse in the low state. The balanced r gives both states equal margins.

H1 and L1 are the cell's resistances (voltage over current, transistor included) in the high and low state at the first current, H2 and L2 those at the second. hj1, lj1, hj2 and lj2 are the same for the junction alone, and s is the transistor's constant resistance. Ms and Mz are the balanced margins with and without the transistor; rz is the balanced r of the junction alone.
-/

open Real

namespace BalancedMarginsInTheSelfReferenced

/-- At r = (H1 + L1)/(H2 + L2), the high-state margin is J1·(H1·L2 − L1·H2)/(H2 + L2). -/
theorem high_state_margin_at_balanced_ratio (J1 H1 L1 H2 L2 : ℝ) (hJ1 : 0 < J1) (hH1 : 0 < H1) (hL1 : 0 < L1) (hH2 : 0 < H2)
    (hL2 : 0 < L2) :
    J1 * (H1 - (H1 + L1) / (H2 + L2) * H2) = J1 * (H1 * L2 - L1 * H2) / (H2 + L2) := by
  field_simp
  ring

/-- At r = (H1 + L1)/(H2 + L2), the low-state margin is J1·(H1·L2 − L1·H2)/(H2 + L2). -/
theorem low_state_margin_at_balanced_ratio (J1 H1 L1 H2 L2 : ℝ) (hJ1 : 0 < J1) (hH1 : 0 < H1) (hL1 : 0 < L1) (hH2 : 0 < H2)
    (hL2 : 0 < L2) :
    J1 * ((H1 + L1) / (H2 + L2) * L2 - L1) = J1 * (H1 * L2 - L1 * H2) / (H2 + L2) := by
  field_simp
  ring

/-- The balanced margin can be written with the difference of the cell's high-to-low resistance ratios at the two currents, H1/L1 − H2/L2, as a factor. -/
theorem balanced_margin_from_resistance_ratios (J1 H1 L1 H2 L2 : ℝ) (hJ1 : 0 < J1) (hH1 : 0 < H1) (hL1 : 0 < L1) (hH2 : 0 < H2)
    (hL2 : 0 < L2) :
    J1 * L1 * (H1 / L1 - H2 / L2) / (1 + H2 / L2) = J1 * (H1 * L2 - L1 * H2) / (H2 + L2) := by
  field_simp
  ring

/-- The value r = H1/H2, where the high-state margin is zero, minus the balanced r equals (H1·L2 − L1·H2)/((H2 + L2)·H2). -/
theorem distance_from_balanced_ratio_to_high_state_limit (H1 L1 H2 L2 : ℝ) (hH1 : 0 < H1) (hL1 : 0 < L1) (hH2 : 0 < H2) (hL2 : 0 < L2) :
    H1 / H2 - (H1 + L1) / (H2 + L2) = (H1 * L2 - L1 * H2) / ((H2 + L2) * H2) := by
  field_simp
  ring

/-- The balanced r minus the value r = L1/L2, where the low-state margin is zero, equals (H1·L2 − L1·H2)/((H2 + L2)·L2). -/
theorem distance_from_low_state_limit_to_balanced_ratio (H1 L1 H2 L2 : ℝ) (hH1 : 0 < H1) (hL1 : 0 < L1) (hH2 : 0 < H2) (hL2 : 0 < L2) :
    (H1 + L1) / (H2 + L2) - L1 / L2 = (H1 * L2 - L1 * H2) / ((H2 + L2) * L2) := by
  field_simp
  ring

/-- The balanced margin with the transistor differs from that of the junction alone by J1·s·(hj2 − lj2)·(hj1 + lj1 − hj2 − lj2)/((hj2 + lj2)·(hj2 + lj2 + 2·s)). -/
theorem balanced_margin_change_due_to_transistor (s J1 hj1 lj1 hj2 lj2 Ms Mz : ℝ) (hs : 0 < s) (hJ1 : 0 < J1) (hhj1 : 0 < hj1)
    (hlj1 : 0 < lj1) (hhj2 : 0 < hj2) (hlj2 : 0 < lj2)
    (eMs : Ms = J1 * ((hj1 + s) * (lj2 + s) - (lj1 + s) * (hj2 + s)) / (hj2 + lj2 + 2 * s))
    (eMz : Mz = J1 * (hj1 * lj2 - lj1 * hj2) / (hj2 + lj2)) :
    Ms - Mz = J1 * s * (hj2 - lj2) * (hj1 + lj1 - hj2 - lj2) / ((hj2 + lj2) * (hj2 + lj2 + 2 * s)) := by
  subst eMz eMs
  field_simp
  ring

/-- If the cell with its transistor is read at the balanced r of the junction alone, the high-state margin is Mz minus J1·s·(rz − 1). -/
theorem high_state_margin_with_transistor_left_out_of_balance (s J1 hj1 lj1 hj2 lj2 Mz rz : ℝ) (hs : 0 < s) (hJ1 : 0 < J1) (hhj1 : 0 < hj1)
    (hlj1 : 0 < lj1) (hhj2 : 0 < hj2) (hlj2 : 0 < lj2)
    (eMz : Mz = J1 * (hj1 * lj2 - lj1 * hj2) / (hj2 + lj2))
    (erz : rz = (hj1 + lj1) / (hj2 + lj2)) :
    J1 * (hj1 + s - rz * (hj2 + s)) = Mz - J1 * s * (rz - 1) := by
  subst erz eMz
  field_simp
  ring

/-- If the cell with its transistor is read at the balanced r of the junction alone, the low-state margin is Mz plus J1·s·(rz − 1). -/
theorem low_state_margin_with_transistor_left_out_of_balance (s J1 hj1 lj1 hj2 lj2 Mz rz : ℝ) (hs : 0 < s) (hJ1 : 0 < J1) (hhj1 : 0 < hj1)
    (hlj1 : 0 < lj1) (hhj2 : 0 < hj2) (hlj2 : 0 < lj2)
    (eMz : Mz = J1 * (hj1 * lj2 - lj1 * hj2) / (hj2 + lj2))
    (erz : rz = (hj1 + lj1) / (hj2 + lj2)) :
    J1 * (rz * (lj2 + s) - (lj1 + s)) = Mz + J1 * s * (rz - 1) := by
  subst erz eMz
  field_simp
  ring

end BalancedMarginsInTheSelfReferenced
